import Mathlib

/-!
# Steady-state drive voltage and thermal feedback in a bipolar transistor with emitter ballast

A bipolar transistor with negligible base current carries the collector current i and has a ballast resistor rb in series with its emitter. The constant voltage across the transistor without the ballast is vc. The drive voltage across junction and ballast together is v = vt·ln(i/i0) + i·rb − ph·θ, where θ is the temperature rise of the junction above the mount. Here i0 is a constant current and vt = kT₀/q, with k the Boltzmann constant, T₀ the absolute mount temperature and q the elementary charge. The constant ph is −∂v/∂T at fixed i, with T the junction temperature. The transistor dissipates vc·i, and the ballast does not heat the junction. With rt the thermal resistance from junction to mount, the steady state has θ = rt·vc·i. All named quantities are positive.
-/

open Real

namespace SteadyStateDriveVoltageAndThermal

/-- The derivative of the steady-state drive voltage with respect to the collector current, at constant vc, is vt/i + rb − ph·rt·vc. -/
theorem deriv_steady_drive_voltage_wrt_current (i i0 vt rb ph rt vc : ℝ) (hi : 0 < i) (hi0 : 0 < i0) (hvt : 0 < vt) (hrb : 0 < rb)
    (hph : 0 < ph) (hrt : 0 < rt) (hvc : 0 < vc) :
    deriv (fun i ↦ vt * log (i / i0) + i * rb - ph * rt * vc * i) i = vt / i + rb - ph * rt * vc := by
  have hder : HasDerivAt (fun i ↦ vt * log (i / i0) + i * rb - ph * rt * vc * i) _ i :=
    (((((hasDerivAt_id' _).div_const i0).log (by positivity)).const_mul vt).fun_add ((hasDerivAt_id' _).mul_const rb)).fun_sub ((hasDerivAt_id' _).const_mul (ph * rt * vc))
  rw [hder.deriv]
  field_simp

/-- The derivative of the steady-state drive voltage with respect to the current equals the slope at fixed junction temperature, vt/i + rb, times one minus the thermal loop gain. The loop gain is ph·rt·vc/(vt/i + rb). -/
theorem deriv_steady_drive_voltage_eq_isothermal_slope_mul_one_sub_loop_gain (i i0 vt rb ph rt vc : ℝ) (hi : 0 < i) (hi0 : 0 < i0) (hvt : 0 < vt) (hrb : 0 < rb)
    (hph : 0 < ph) (hrt : 0 < rt) (hvc : 0 < vc) :
    deriv (fun i ↦ vt * log (i / i0) + i * rb - ph * rt * vc * i) i = (vt / i + rb) * (1 - ph * rt * vc / (vt / i + rb)) := by
  have hder : HasDerivAt (fun i ↦ vt * log (i / i0) + i * rb - ph * rt * vc * i) _ i :=
    (((((hasDerivAt_id' _).div_const i0).log (by positivity)).const_mul vt).fun_add ((hasDerivAt_id' _).mul_const rb)).fun_sub ((hasDerivAt_id' _).const_mul (ph * rt * vc))
  rw [hder.deriv]
  field_simp

/-- The temperature rise that the power vc·i would sustain in the steady state, minus the actual rise θ given by the drive-voltage law, equals a voltage difference divided by ph. That difference is the applied drive voltage v minus the steady-state drive voltage at the same current. -/
theorem temperature_rise_gap_eq_drive_voltage_gap_div_ph (i i0 vt rb ph rt vc v : ℝ) (hi : 0 < i) (hi0 : 0 < i0) (hvt : 0 < vt) (hrb : 0 < rb)
    (hph : 0 < ph) (hrt : 0 < rt) (hvc : 0 < vc) (hv : 0 < v) :
    rt * vc * i - (vt * log (i / i0) + i * rb - v) / ph = (v - (vt * log (i / i0) + i * rb - ph * rt * vc * i)) / ph := by
  field_simp
  ring

end SteadyStateDriveVoltageAndThermal
